import Mathlib

/-!
# Open-circuit voltage decay and carrier lifetime in a p⁺–n–n⁺ diode

After forward current, a p⁺–n–n⁺ diode is open-circuited; carriers recombine in its neutral, nondegenerate base. Symbols: a, equilibrium electron (donor) density; b, equilibrium hole density; d, uniform excess density; th, thermal voltage kT/q (q: elementary charge); tq, lifetime; tp, common electron and hole capture time of a deep level without thermal emission. The voltage is th·ln((a+d)(b+d)/(ab)). The slope factor d/(a+d)+d/(b+d) is approximated by 1+d/(a+d) for d≫b.

Transport: x, position; un and up, electron and hole mobilities (diffusivities un·th, up·th); prof, hole density, here the test profile 2+cos x; a+prof, electron density; fld, electric field.

Pair balance: ww, base width; cc, charge released by the junction layers per area and volt of voltage drop, divided by q; hc·d·(a+d), end-region recombination per area and time (d≫b); vdot, the voltage's time derivative; mm, slope factor, so d changes at rate d·vdot/(mm·th).
-/

open Real

namespace OpenCircuitVoltageDecayAndCarrier

/-- The derivative of the voltage with respect to the excess density d, multiplied by the rate of change −d/tq due to base recombination, equals −th/tq times the slope factor d/(a+d) + d/(b+d). -/
theorem voltage_slope_eq_neg_thermal_voltage_over_lifetime_times_slope_factor (a b d th tq : ℝ) (ha : 0 < a) (hb : 0 < b) (hd : 0 < d) (hth : 0 < th) (htq : 0 < tq) :
    deriv (fun d ↦ th * log ((a + d) * (b + d) / (a * b))) d * ((-d) / tq) = (-(th / tq)) * (d / (a + d) + d / (b + d)) := by
  have hder : HasDerivAt (fun d ↦ th * log ((a + d) * (b + d) / (a * b))) _ d :=
    (((((hasDerivAt_id' _).const_add a).fun_mul ((hasDerivAt_id' _).const_add b)).div_const (a * b)).log (by positivity)).const_mul th
  rw [hder.deriv]
  field_simp

/-- Take the forms that the slope factor and the Shockley–Read–Hall rate with equal capture times have for d ≫ b, namely 1 + d/(a+d) and d(a+d)/(tp(a+d) + tp·d). Their product divided by the excess density d equals 1/tp. -/
theorem approximate_slope_factor_times_decay_rate_for_equal_capture_times (a d tp : ℝ) (ha : 0 < a) (hd : 0 < d) (htp : 0 < tp) :
    (1 + d / (a + d)) * (d * (a + d) / (tp * (a + d) + tp * d)) / d = 1 / tp := by
  field_simp

/-- For the test profile prof = 2 + cos x, with prof′ its derivative in x, the field fld = −th(un − up)·prof′/(un(a + prof) + up·prof) makes the drift and diffusion currents of electrons and holes add up to zero. -/
theorem open_circuit_field_cancels_diffusion_current_for_test_profile (x a th un up prof fld : ℝ) (hx : 0 < x) (ha : 0 < a) (hth : 0 < th) (hun : 0 < un)
    (hup : 0 < up) (hne : un * (a + prof) + up * prof ≠ 0) (eprof : prof = 2 + cos x)
    (efld : fld = (-th) * (un - up) * deriv (fun x ↦ 2 + cos x) x / (un * (a + prof) + up * prof)) :
    (un * (a + prof) + up * prof) * fld + th * (un - up) * deriv (fun x ↦ 2 + cos x) x = 0 := by
  subst efld eprof
  have hder : HasDerivAt (fun x ↦ 2 + cos x) _ x :=
    (hasDerivAt_id' _).cos.const_add 2
  rw [hder.deriv]
  grind

/-- For the test profile prof = 2 + cos x in the zero-current field, the hole flux from drift and diffusion equals minus the density gradient times the effective diffusivity up·th·un(a + 2·prof)/(un(a + prof) + up·prof). -/
theorem hole_flux_is_diffusive_in_open_circuit_field_for_test_profile (x a th un up prof fld : ℝ) (hx : 0 < x) (ha : 0 < a) (hth : 0 < th) (hun : 0 < un)
    (hup : 0 < up) (hne : un * (a + prof) + up * prof ≠ 0) (eprof : prof = 2 + cos x)
    (efld : fld = (-th) * (un - up) * deriv (fun x ↦ 2 + cos x) x / (un * (a + prof) + up * prof)) :
    up * prof * fld - up * th * deriv (fun x ↦ 2 + cos x) x = (-up) * th * un * (a + 2 * prof) / (un * (a + prof) + up * prof) * deriv (fun x ↦ 2 + cos x) x := by
  subst efld eprof
  have hder : HasDerivAt (fun x ↦ 2 + cos x) _ x :=
    (hasDerivAt_id' _).cos.const_add 2
  rw [hder.deriv]
  field_simp
  ring

/-- The voltage slope vdot = −mm·th·(1/tq + hc(a+d)/ww)/(1 + mm·cc·th/(ww·d)) satisfies the pair balance per area: the rate of change of the pairs stored in the base, the junction-charge term cc·vdot, base recombination and end-region recombination add up to zero. -/
theorem corrected_voltage_slope_satisfies_pair_balance (a d th tq ww cc hc mm vdot : ℝ) (ha : 0 < a) (hd : 0 < d) (hth : 0 < th) (htq : 0 < tq)
    (hww : 0 < ww) (hcc : 0 < cc) (hhc : 0 < hc) (hmm : 0 < mm)
    (evdot : vdot = (-mm) * th * (1 / tq + hc * (a + d) / ww) / (1 + mm * cc * th / (ww * d))) :
    ww * d * vdot / (mm * th) + cc * vdot + ww * d / tq + hc * d * (a + d) = 0 := by
  subst evdot
  field_simp
  ring

end OpenCircuitVoltageDecayAndCarrier
